import Mathlib

/-!
# Ion motion in a matrix sheath after a voltage step

A wall at x = 0 steps to potential −V₀ at t = 0. The plasma electrons withdraw, leaving a uniform slab of ions (charge e, mass M, density n₀) of width s₀ = √(2ε₀V₀/(en₀)). The ions start at rest, move without collisions and are absorbed on landing. T = ωt is time scaled by the ion plasma frequency ω = √(e²n₀/(ε₀M)). The sheath edge is assumed to advance as s₀(1 + bT), so b is its constant speed in units of ωs₀. The field is assumed to keep its uniform-density form, so y = x/s₀ obeys d²y/dT² = y − 1 − bT. An ion starting at y = xi follows y = 1 + bT − (1 − xi) cosh T − b sinh T. Until the slab clears, the wall ion current density is proportional to (sinh T + b·g(T))/cosh²T, where g(T) = 1 + T sinh T − cosh T.
-/

open Real

namespace IonMotionInAMatrixSheath

/-- At T = 0 the ion trajectory y takes the value xi. -/
theorem trajectory_starts_at_xi (xi b : ℝ) (hxi : 0 < xi) (hb : 0 < b) :
    1 + b * 0 - (1 - xi) * cosh 0 - b * sinh 0 = xi := by
  norm_num

/-- The scaled ion velocity dy/dT is zero at T = 0. -/
theorem trajectory_starts_from_rest (xi b : ℝ) (hxi : 0 < xi) (hb : 0 < b) :
    deriv (fun T ↦ 1 + b * T - (1 - xi) * cosh T - b * sinh T) 0 = 0 := by
  have hder : HasDerivAt (fun T ↦ 1 + b * T - (1 - xi) * cosh T - b * sinh T) _ 0 :=
    ((((hasDerivAt_id' _).const_mul b).const_add 1).fun_sub ((hasDerivAt_id' _).cosh.const_mul (1 - xi))).fun_sub ((hasDerivAt_id' _).sinh.const_mul b)
  rw [hder.deriv]
  norm_num

/-- At a fixed time T > 0, the derivative of the ion position y with respect to its starting position xi is cosh T. -/
theorem position_deriv_wrt_start_eq_cosh (T xi b : ℝ) (hT : 0 < T) (hxi : 0 < xi) (hb : 0 < b) :
    deriv (fun xi ↦ 1 + b * T - (1 - xi) * cosh T - b * sinh T) xi = cosh T := by
  have hder : HasDerivAt (fun xi ↦ 1 + b * T - (1 - xi) * cosh T - b * sinh T) _ xi :=
    ((((hasDerivAt_id' _).const_sub 1).mul_const (cosh T)).const_sub (1 + b * T)).sub_const (b * sinh T)
  rw [hder.deriv]
  ring

/-- For T > 0, the trajectory with starting position xi = 1 − (1 − b(sinh T − T))/cosh T is at the wall, y = 0, at time T. -/
theorem trajectory_from_landing_start_is_at_wall (T b : ℝ) (hT : 0 < T) (hb : 0 < b) :
    1 + b * T - (1 - (1 - (1 - b * (sinh T - T)) / cosh T)) * cosh T - b * sinh T = 0 := by
  field_simp
  ring

end IonMotionInAMatrixSheath
